import Mathlib

/-!
# Autocatalytic oxidation of a hydrogen-terminated silicon surface

A hydrogen-terminated silicon surface oxidises in rinse water at constant temperature and dissolved-oxygen content. The oxidised fraction th of its sites is laterally uniform and starts at zero. With t the time, th grows at the rate (k + q·th)·(1 − th), where k is the rate constant of unassisted oxidation and q that of oxidation assisted by oxidised sites. The closed form studied here is th = (1 − exp(−(k + q)·t)) / (1 + (q/k)·exp(−(k + q)·t)).

The ratio q/k is called r, and w stands for the decaying exponential exp(−(k + q)·t). The dimensionless time y is k·t in oxidised_fraction_without_autocatalysis and q·t in scaled_oxidised_fraction_at_zero_inverse_ratio.
-/

open Real

namespace AutocatalyticOxidationOfAHydrogenTerminated

/-- The closed form of the oxidised fraction satisfies the autocatalytic rate equation at every positive time. -/
theorem oxidised_fraction_satisfies_rate_equation (k q t th : ℝ) (hk : 0 < k) (hq : 0 < q) (ht : 0 < t)
    (eth : th = (1 - exp ((-(k + q)) * t)) / (1 + q / k * exp ((-(k + q)) * t))) :
    deriv (fun t ↦ (1 - exp ((-(k + q)) * t)) / (1 + q / k * exp ((-(k + q)) * t))) t = (k + q * th) * (1 - th) := by
  subst eth
  have hder : HasDerivAt (fun t ↦ (1 - exp ((-(k + q)) * t)) / (1 + q / k * exp ((-(k + q)) * t))) _ t :=
    (((hasDerivAt_id' _).const_mul (-(k + q))).exp.const_sub 1).fun_div ((((hasDerivAt_id' _).const_mul (-(k + q))).exp.const_mul (q / k)).const_add 1) (by positivity)
  rw [hder.deriv]
  field_simp
  ring

/-- The closed form of the oxidised fraction is zero at time zero. -/
theorem oxidised_fraction_zero_at_start (k q : ℝ) (hk : 0 < k) (hq : 0 < q) :
    (1 - exp ((-(k + q)) * 0)) / (1 + q / k * exp ((-(k + q)) * 0)) = 0 := by
  norm_num

/-- The derivative of the unoxidised fraction with respect to the decaying exponential w, taken at w = 0, is 1 + r. -/
theorem unoxidised_fraction_slope_in_decaying_exponential (r : ℝ) (hr : 0 < r) (hne : 1 + r * 0 ≠ 0) :
    deriv (fun w ↦ 1 - (1 - w) / (1 + r * w)) 0 = 1 + r := by
  have hder : HasDerivAt (fun w ↦ 1 - (1 - w) / (1 + r * w)) _ 0 :=
    (((hasDerivAt_id' _).const_sub 1).fun_div (((hasDerivAt_id' _).const_mul r).const_add 1) (by positivity)).const_sub 1
  rw [hder.deriv]
  ring

/-- With r = 0, the closed form of the oxidised fraction reduces to the first-order law 1 − exp(−y). -/
theorem oxidised_fraction_without_autocatalysis (y : ℝ) (hy : 0 < y) (hne : 1 + 0 * exp ((-(1 + 0)) * y) ≠ 0) :
    (1 - exp ((-(1 + 0)) * y)) / (1 + 0 * exp ((-(1 + 0)) * y)) = 1 - exp (-y) := by
  ring

/-- The oxidised fraction multiplied by r, written as a function of 1/r and y, equals exp(y) − 1 when 1/r is set to zero. -/
theorem scaled_oxidised_fraction_at_zero_inverse_ratio (y : ℝ) (hy : 0 < y) (hne : 0 * exp ((1 + 0) * y) + 1 ≠ 0) :
    (exp ((1 + 0) * y) - 1) / (0 * exp ((1 + 0) * y) + 1) = exp y - 1 := by
  ring

end AutocatalyticOxidationOfAHydrogenTerminated
